import Mathlib

/-!
# Diffusion of charged particles drifting to an absorbing wall in stagnation flow

Inertialess particles of charge qs, mobility Zs and thermal energy kTs (Boltzmann constant times temperature) drift towards an absorbing wall z = 0 in a uniform normal field of strength Es. Their drift speed is Vs = Zs·Es and their diffusion coefficient is Ds = Zs·kTs/qs (Einstein's relation). With x along the wall and z the distance from it, the gas has velocity components 2·As·x·z along x and uz = −As·z² along z, where As is the flow coefficient. A steady concentration n(z) obeys Ds·n″ + (Vs + As·z²)·n′ = 0, primes denoting d/dz. The symbol grad is the normalised gradient n′(z)/n′(0), and s is z in units of the length Ds/Vs. The dimensionless parameter κ = As·Ds²/Vs³ measures the effect of the flow on the flux into the wall. All variables except uz are taken positive.
-/

open Real

namespace DiffusionOfChargedParticlesDriftingTo

/-- The stagnation flow with components 2·As·x·z along x and −As·z² along z has zero divergence. -/
theorem stagnation_flow_divergence_free (x z As : ℝ) (hx : 0 < x) (hz : 0 < z) (hAs : 0 < As) :
    deriv (fun x ↦ 2 * As * x * z) x + deriv (fun z ↦ (-As) * z ^ 2) z = 0 := by
  have hder1 : HasDerivAt (fun x ↦ 2 * As * x * z) _ x :=
    ((hasDerivAt_id' _).const_mul (2 * As)).mul_const z
  have hder2 : HasDerivAt (fun z ↦ (-As) * z ^ 2) _ z :=
    ((hasDerivAt_id' _).fun_pow 2).const_mul (-As)
  rw [hder1.deriv, hder2.deriv]
  ring

/-- The normalised concentration gradient grad = exp(−(Vs·z + As·z³/3)/Ds) satisfies the steady convection–diffusion equation (uz − Vs)·grad = Ds·d(grad)/dz, with uz = −As·z². -/
theorem gradient_profile_solves_convection_diffusion (z As Vs Ds grad uz : ℝ) (hz : 0 < z) (hAs : 0 < As) (hVs : 0 < Vs) (hDs : 0 < Ds)
    (egrad : grad = exp ((-(Vs * z + As * z ^ 3 / 3)) / Ds)) (euz : uz = (-As) * z ^ 2) :
    (uz - Vs) * grad = Ds * deriv (fun z ↦ exp ((-(Vs * z + As * z ^ 3 / 3)) / Ds)) z := by
  subst euz egrad
  have hder : HasDerivAt (fun z ↦ exp ((-(Vs * z + As * z ^ 3 / 3)) / Ds)) _ z :=
    ((((hasDerivAt_id' _).const_mul Vs).fun_add ((((hasDerivAt_id' _).fun_pow 3).const_mul As).div_const 3)).fun_neg.div_const Ds).exp
  rw [hder.deriv]
  field_simp
  ring

/-- Substituting z = Ds·s/Vs turns (Vs·z + As·z³/3)/Ds, the negative of the exponent in the gradient profile, into s + κ·s³/3, with κ = As·Ds²/Vs³. -/
theorem gradient_exponent_in_scaled_distance (s As Vs Ds : ℝ) (hs : 0 < s) (hAs : 0 < As) (hVs : 0 < Vs) (hDs : 0 < Ds) :
    (Vs * (Ds * s / Vs) + As * (Ds * s / Vs) ^ 3 / 3) / Ds = s + As * Ds ^ 2 / Vs ^ 3 * s ^ 3 / 3 := by
  field_simp

/-- With diffusion coefficient Zs·kTs/qs and drift speed Zs·Es, the parameter κ equals As·kTs²/(qs²·Zs·Es³). -/
theorem kappa_in_terms_of_field_and_thermal_energy (As Zs Es qs kTs : ℝ) (hAs : 0 < As) (hZs : 0 < Zs) (hEs : 0 < Es) (hqs : 0 < qs)
    (hkTs : 0 < kTs) :
    As * (Zs * kTs / qs) ^ 2 / (Zs * Es) ^ 3 = As * kTs ^ 2 / (qs ^ 2 * Zs * Es ^ 3) := by
  field_simp

/-- Doubling the field Es at fixed As, kTs, qs and Zs divides κ = As·kTs²/(qs²·Zs·Es³) by eight. -/
theorem doubling_field_divides_kappa_by_eight (As Zs Es qs kTs : ℝ) (hAs : 0 < As) (hZs : 0 < Zs) (hEs : 0 < Es) (hqs : 0 < qs)
    (hkTs : 0 < kTs) :
    As * kTs ^ 2 / (qs ^ 2 * Zs * (2 * Es) ^ 3) = As * kTs ^ 2 / (qs ^ 2 * Zs * Es ^ 3) / 8 := by
  ring

end DiffusionOfChargedParticlesDriftingTo
